import Mathlib

/-!
# Origin dependence of the kinetic-energy coefficients of a diatomic molecule

A non-relativistic diatomic molecule, in atomic units, has nuclei of masses MA and MB at X_A and X_B, with reduced mass muAB = MA·MB/(MA + MB). Electron positions are measured from the origin al·X_A + bt·X_B, with constant weights al and bt = 1 − al; MA, MB and al are taken positive. The nuclear centre of mass has al = MA/(MA + MB), and δ = al − MA/(MA + MB) measures the departure from it.

Let ∇_R be the gradient with respect to R = X_B − X_A, ∇_i that of electron i, and ∇_e = Σ∇_i. With the total centre of mass separated off, the internal kinetic energy is taken as

−∇_R²/(2·muAB) − ½Σ∇_i² − ½·q2·∇_e² − q1·∇_R·∇_e,

where q1 = al/MA − bt/MB and q2 = al²/MA + bt²/MB. The theorems are algebraic identities for these two coefficients.
-/

open Real

namespace OriginDependenceOfTheKineticEnergy

/-- The coefficient q1 of −∇_R·∇_e equals δ/muAB, where δ = al − MA/(MA + MB) is the departure of the origin's weight from its value at the nuclear centre of mass. -/
theorem cross_term_coefficient_eq_origin_shift_div_reduced_mass (MA MB al muAB bt q1 : ℝ) (hMA : 0 < MA) (hMB : 0 < MB) (hal : 0 < al)
    (emuAB : muAB = MA * MB / (MA + MB)) (ebt : bt = 1 - al) (eq1 : q1 = al / MA - bt / MB) :
    q1 = (al - MA / (MA + MB)) / muAB := by
  subst eq1 ebt emuAB
  field_simp
  ring

/-- The coefficient q2 of −½∇_e² equals the inverse total nuclear mass 1/(MA + MB) plus δ²/muAB, where δ = al − MA/(MA + MB). -/
theorem total_electron_gradient_coefficient_quadratic_in_origin_shift (MA MB al muAB bt q2 : ℝ) (hMA : 0 < MA) (hMB : 0 < MB) (hal : 0 < al)
    (emuAB : muAB = MA * MB / (MA + MB)) (ebt : bt = 1 - al)
    (eq2 : q2 = al ^ 2 / MA + bt ^ 2 / MB) :
    q2 = 1 / (MA + MB) + (al - MA / (MA + MB)) ^ 2 / muAB := by
  subst eq2 ebt emuAB
  field_simp
  ring

end OriginDependenceOfTheKineticEnergy
